import Mathlib

/-!
# Steady states of a threshold switch with saturable traps

A model of a threshold switch: a uniform semiconductor film in a uniform field has one mobile carrier of density n, with dn/dt = n₀/τ₀ + g n − n/[τ₀(1 + n/n₁)]. The terms are thermal generation, field-driven generation and capture by traps. The capture lifetime is τ₀ at low density and doubles at n = n₁; n₀/τ₀ is the thermal generation rate, and n₀ < n₁.

In the theorems, s = √(n₀/n₁) and G = g τ₀, where g is the field-driven generation rate per carrier. With x = n/n₁, a steady state requires G = 1/(1 + x) − s²/x. The two steady states merge at the fold, where x = s/(1 − s) and G = (1 − s)². Ignoring trap saturation gives the estimate x = s²/(1 − G) instead.
-/

open Real

namespace SteadyStatesOfAThresholdSwitch

/-- The discriminant of the steady-state quadratic G x² − (1 − s² − G) x + s² = 0 factors into (G − (1 − s)²)(G − (1 + s)²). -/
theorem steady_state_discriminant_factorization (s G : ℝ) (hs : 0 < s) (hG : 0 < G) :
    (1 - s ^ 2 - G) ^ 2 - 4 * s ^ 2 * G = (G - (1 - s) ^ 2) * (G - (1 + s) ^ 2) := by
  ring

/-- At the fold density x = s/(1 − s), the value of G required for a steady state, 1/(1 + x) − s²/x, equals (1 − s)². -/
theorem steady_state_generation_at_fold_density (s : ℝ) (hs : 0 < s) (hne : 1 + s / (1 - s) ≠ 0) (hne1 : 1 - s ≠ 0)
    (hne2 : s / (1 - s) ≠ 0) :
    1 / (1 + s / (1 - s)) - s ^ 2 / (s / (1 - s)) = (1 - s) ^ 2 := by
  field_simp
  ring

/-- The fold density s/(1 − s) is (2 − s)/(1 − s) times the estimate without trap saturation, s²/(1 − G), taken at G = (1 − s)². -/
theorem fold_density_ratio_to_unsaturated_estimate (s : ℝ) (hs : 0 < s) (hne : s ^ 2 / (1 - (1 - s) ^ 2) ≠ 0) (hne1 : 1 - s ≠ 0)
    (hne2 : 1 - (1 - s) ^ 2 ≠ 0) :
    s / (1 - s) / (s ^ 2 / (1 - (1 - s) ^ 2)) = (2 - s) / (1 - s) := by
  field_simp
  ring

end SteadyStatesOfAThresholdSwitch
